import Mathlib

/-!
# Changes in the logic power cap beneath stacked memory

A logic die lies under a stack of n memory dies, with the heat sink on top. Conduction is steady and one-dimensional, the resistances are constant, each die is isothermal, and all heat leaves through the sink. The logic die has no temperature limit of its own.

The heat flux released per unit area by each memory die is y. The area-specific thermal resistance is a from the outermost memory die to ambient and b between adjacent memory dies. The permitted temperature rise of any memory die above ambient is w. The largest heat flux per unit area that the logic die may then release is cap = (w − n·y·(a + (n − 1)·b/2)) / (a + (n − 1)·b), which is taken as not negative. Where a resistance is reduced, g is the amount taken off it.
-/

open Real

namespace ChangesInTheLogicPowerCap

/-- Doubling the heat flux of every memory die changes the logic flux cap by −n·y·(a + (n − 1)·b/2) / (a + (n − 1)·b). -/
theorem cap_change_of_doubled_memory_flux (a b y w n cap : ℝ) (ha : 0 < a) (hb : 0 < b) (hy : 0 < y) (hw : 0 < w) (hn : 0 < n)
    (hne : a + (n - 1) * b ≠ 0)
    (ecap : cap = (w - n * y * (a + (n - 1) * b / 2)) / (a + (n - 1) * b)) :
    (w - n * (2 * y) * (a + (n - 1) * b / 2)) / (a + (n - 1) * b) - cap = (-n) * y * (a + (n - 1) * b / 2) / (a + (n - 1) * b) := by
  subst ecap
  ring

/-- Reducing the resistance between the outermost memory die and ambient by g changes the logic flux cap by g·(cap + n·y) / (a + (n − 1)·b − g). -/
theorem cap_change_of_reduced_sink_resistance (a b y w g n cap : ℝ) (ha : 0 < a) (hb : 0 < b) (hy : 0 < y) (hw : 0 < w) (hg : 0 < g)
    (hn : 0 < n) (hne : a + (n - 1) * b ≠ 0) (hne1 : a - g + (n - 1) * b ≠ 0)
    (hne2 : a + (n - 1) * b - g ≠ 0)
    (ecap : cap = (w - n * y * (a + (n - 1) * b / 2)) / (a + (n - 1) * b)) :
    (w - n * y * (a - g + (n - 1) * b / 2)) / (a - g + (n - 1) * b) - cap = g * (cap + n * y) / (a + (n - 1) * b - g) := by
  subst ecap
  field_simp
  ring

/-- Reducing every resistance between adjacent memory dies by g changes the logic flux cap by (n − 1)·g·(cap + n·y/2) / (a + (n − 1)·b − (n − 1)·g). -/
theorem cap_change_of_reduced_interdie_resistances (a b y w g n cap : ℝ) (ha : 0 < a) (hb : 0 < b) (hy : 0 < y) (hw : 0 < w) (hg : 0 < g)
    (hn : 0 < n) (hne : a + (n - 1) * b ≠ 0) (hne1 : a + (n - 1) * (b - g) ≠ 0)
    (hne2 : a + (n - 1) * b - (n - 1) * g ≠ 0)
    (ecap : cap = (w - n * y * (a + (n - 1) * b / 2)) / (a + (n - 1) * b)) :
    (w - n * y * (a + (n - 1) * (b - g) / 2)) / (a + (n - 1) * (b - g)) - cap = (n - 1) * g * (cap + n * y / 2) / (a + (n - 1) * b - (n - 1) * g) := by
  subst ecap
  field_simp
  ring

/-- Adding one memory die, with one more interface of resistance b, changes the logic flux cap by −y − b·cap / (a + n·b). -/
theorem cap_change_of_added_memory_die (a b y w n cap : ℝ) (ha : 0 < a) (hb : 0 < b) (hy : 0 < y) (hw : 0 < w) (hn : 0 < n)
    (hne : a + (n - 1) * b ≠ 0) (hne1 : a + (n + 1 - 1) * b ≠ 0)
    (ecap : cap = (w - n * y * (a + (n - 1) * b / 2)) / (a + (n - 1) * b)) :
    (w - (n + 1) * y * (a + (n + 1 - 1) * b / 2)) / (a + (n + 1 - 1) * b) - cap = (-y) - b * cap / (a + n * b) := by
  subst ecap
  grind

end ChangesInTheLogicPowerCap
